import Mathlib

/-!
# Quasiparticle dissipation in a superconducting tunnel junction: admittance and occupation factors

A tunnel junction joins two identical BCS superconductors in thermal equilibrium. Its phase difference is φ + a·cos(ωt), with small amplitude a, so the voltage amplitude is V₀ = ħωa/(2e). The dissipative admittance is Re Y = 2P/V₀², where P is the mean absorbed power. The golden-rule expression for P, to lowest order in tunnelling, is a premise.

Here hb is ħ, w is the angular frequency ω, ee is the elementary charge e, tt is the tunnelling matrix element's modulus |t|, and n1, n2 are the electrodes' normal densities of states per spin. J is the energy integral of the occupation difference between E and E + ħω, weighted by BCS density-of-states and coherence factors; it enters as a positive number.

In the occupation identities, x is a positive quasiparticle energy divided by k_BT, q = ħω/(k_BT), and the Fermi function is f(x) = 1/(1 + eˣ).
-/

open Real

namespace QuasiparticleDissipationInASuperconductingTunnel

/-- If the absorbed power is P = ħω·(2π/ħ)·(a/2)²·2|t|²·n1·n2·J/2, then the dissipative admittance 2P/V₀², with V₀ = ħωa/(2e), equals (4πe²|t|²·n1·n2/ħ)·J/(ħω). -/
theorem dissipative_admittance_from_absorbed_power (hb w a ee tt n1 n2 J P : ℝ) (hhb : 0 < hb) (hw : 0 < w) (ha : 0 < a) (hee : 0 < ee)
    (htt : 0 < tt) (hn1 : 0 < n1) (hn2 : 0 < n2) (hJ : 0 < J)
    (eP : P = hb * w * (2 * π / hb) * (a / 2) ^ 2 * 2 * tt ^ 2 * n1 * n2 * J / 2) :
    2 * P / (hb * w * a / (2 * ee)) ^ 2 = 4 * π * ee ^ 2 * tt ^ 2 * n1 * n2 / hb * J / (hb * w) := by
  subst eP
  field_simp
  ring

/-- The Fermi occupation difference for the negative-energy transition from −x − q to −x equals that for the positive-energy transition from x to x + q: f(−x − q) − f(−x) = f(x) − f(x + q). -/
theorem occupation_difference_negative_branch_eq_positive_branch (x q : ℝ) (hx : 0 < x) (hq : 0 < q) :
    1 / (1 + exp ((-x) - q)) - 1 / (1 + exp (-x)) = 1 / (1 + exp x) - 1 / (1 + exp (x + q)) := by
  simp only [Real.exp_add, Real.exp_sub, Real.exp_neg]
  field_simp
  ring

/-- The Fermi occupation difference f(x) − f(x + q) equals the Boltzmann factor exp(−x) times 1 − exp(−q), divided by (1 + exp(−x))·(1 + exp(−x − q)). -/
theorem occupation_difference_factorization (x q : ℝ) (hx : 0 < x) (hq : 0 < q) :
    1 / (1 + exp x) - 1 / (1 + exp (x + q)) = exp (-x) * (1 - exp (-q)) / ((1 + exp (-x)) * (1 + exp ((-x) - q))) := by
  simp only [Real.exp_add, Real.exp_sub, Real.exp_neg]
  field_simp
  ring

end QuasiparticleDissipationInASuperconductingTunnel
